import Mathlib

/-!
# Elastic constants and mean stress of an elliptical tungsten line in oxide

A long tungsten line of elliptical cross-section is embedded in an infinite silicon oxide. On cooling, the line would shrink more than the oxide, by a misfit strain equal in all directions. Both materials are isotropic and linearly elastic with the same constants, the bond is perfect, and the strain along the line is zero.

Y is Young's modulus, nu Poisson's ratio (taken as positive), G the shear modulus, lam the first Lamé constant, and K3 three times the bulk modulus. The displacement, measured from the freely contracted oxide, is −k times the misfit strain times the gradient of a potential whose Laplacian is 1 in the line and 0 in the oxide; k = (1 + nu)/(1 − nu).
-/

open Real

namespace ElasticConstantsAndMeanStressOf

/-- Three times the bulk modulus, divided by the sum of the first Lamé constant and twice the shear modulus, equals the displacement factor k = (1 + ν)/(1 − ν). -/
theorem three_bulk_modulus_div_lam_add_two_shear_eq_k (nu Y G K3 k lam : ℝ) (hnu : 0 < nu) (hY : 0 < Y) (hne : 1 - 2 * nu ≠ 0)
    (hne1 : 1 - nu ≠ 0) (hne2 : (1 + nu) * (1 - 2 * nu) ≠ 0) (hne3 : lam + 2 * G ≠ 0)
    (eG : G = Y / (2 * (1 + nu))) (eK3 : K3 = Y / (1 - 2 * nu))
    (ek : k = (1 + nu) / (1 - nu)) (elam : lam = Y * nu / ((1 + nu) * (1 - 2 * nu))) :
    K3 / (lam + 2 * G) = k := by
  subst elam ek eK3 eG
  grind

/-- Twice the shear modulus times the displacement factor k equals the biaxial modulus, Young's modulus divided by 1 − ν. -/
theorem two_shear_mul_k_eq_biaxial_modulus (nu Y G k : ℝ) (hnu : 0 < nu) (hY : 0 < Y) (hne : 1 - nu ≠ 0)
    (eG : G = Y / (2 * (1 + nu))) (ek : k = (1 + nu) / (1 - nu)) :
    2 * G * k = Y / (1 - nu) := by
  subst ek eG
  field_simp

/-- The mean stress per unit misfit strain in the embedded line, 2Y/(3(1 − ν)), divided by its value K3 for a line held by rigid walls, equals 1 − (1 + ν)/(3(1 − ν)). -/
theorem mean_stress_div_rigid_wall_stress (nu Y K3 : ℝ) (hnu : 0 < nu) (hY : 0 < Y) (hne : 1 - 2 * nu ≠ 0) (hne1 : K3 ≠ 0)
    (hne2 : 3 * (1 - nu) ≠ 0) (eK3 : K3 = Y / (1 - 2 * nu)) :
    2 * Y / (3 * (1 - nu)) / K3 = 1 - (1 + nu) / (3 * (1 - nu)) := by
  subst eK3
  grind

end ElasticConstantsAndMeanStressOf
